import Mathlib

/-!
# Surface ordering of an Ising half-space in mean-field theory

Ising spins fill a half-space of layers n = 1, 2, …, a distance dd apart. Each site has z0 neighbours in its layer and z1 in each adjacent layer. Bonds within the surface layer have strength J(1 + D), all others J > 0; the theorems assume D > 0. With t = k_B·T/J, the linearised mean-field equations for the layer magnetisations mₙ are taken as premises:

t·mₙ = z0·mₙ + z1·(mₙ₋₁ + mₙ₊₁) inside,
t·m₁ = z0·(1 + D)·m₁ + z1·m₂ at the surface.

The bulk orders at t = z0 + 2·z1. The ratio g = z0·D/z1 compares a surface spin's gained and lost coupling, and lam = dd/(1 − g) is the extrapolation length. For g > 1, ts = z0 + z1·(g + 1/g) is k_B·T_s/J, where T_s is the surface ordering temperature.
-/

open Real

namespace SurfaceOrderingOfAnIsingHalf

/-- For g ≠ 1, a linear profile with extrapolation length lam, so that m₂/m₁ = 1 + dd/lam, satisfies the linearised surface equation at the bulk transition temperature t = z0 + 2·z1. -/
theorem linear_profile_satisfies_surface_equation_at_bulk_temperature (z0 z1 D dd g lam : ℝ) (hz0 : 0 < z0) (hz1 : 0 < z1) (hD : 0 < D) (hdd : 0 < dd)
    (hne : 1 - g ≠ 0) (hne1 : lam ≠ 0) (eg : g = z0 * D / z1) (elam : lam = dd / (1 - g)) :
    z0 * (1 + D) + z1 * (1 + dd / lam) = z0 + 2 * z1 := by
  subst elam eg
  field_simp
  ring

/-- An exponential profile with m₂/m₁ = 1/g satisfies the linearised surface equation at t = ts, that is, z0·(1 + D) + z1/g = ts. -/
theorem exponential_profile_satisfies_surface_equation_at_ts (z0 z1 D g ts : ℝ) (hz0 : 0 < z0) (hz1 : 0 < z1) (hD : 0 < D) (eg : g = z0 * D / z1)
    (ets : ts = z0 + z1 * (g + 1 / g)) :
    z0 * (1 + D) + z1 / g = ts := by
  subst ets eg
  field_simp
  ring

/-- The difference between ts and the bulk value z0 + 2·z1 equals z1·(g − 1)²/g. For g > 1 this is the surface ordering temperature minus the bulk one, in units of J/k_B. -/
theorem surface_minus_bulk_ordering_temperature (z0 z1 D g ts : ℝ) (hz0 : 0 < z0) (hz1 : 0 < z1) (hD : 0 < D) (eg : g = z0 * D / z1)
    (ets : ts = z0 + z1 * (g + 1 / g)) :
    ts - (z0 + 2 * z1) = z1 * (g - 1) ^ 2 / g := by
  subst ets eg
  field_simp
  ring

end SurfaceOrderingOfAnIsingHalf
